import Mathlib

/-!
# Deflection of a clamped catalyst strip under uniform attraction

A thin catalyst strip spans a semiconductor surface in an etching liquid and is clamped at both ends. Van der Waals attraction pulls it toward the substrate with a uniform pressure p, and its bending stiffness resists. Slopes are small, there is no initial tension, and nothing varies along the width. L is the length of the strip between the clamps, D its bending stiffness per unit width, and x the position along the strip, from 0 to L. The deflection toward the substrate, measured from the flat strip, is taken to be p·x²·(L − x)²/(24·D). L, p and D are positive.
-/

open Real

namespace DeflectionOfAClampedCatalystStrip

/-- The deflection profile of the uniformly loaded strip has zero slope at the clamp x = L. -/
theorem deflection_slope_zero_at_far_clamp (L p D : ℝ) (hL : 0 < L) (hp : 0 < p) (hD : 0 < D) :
    deriv (fun x ↦ p * x ^ 2 * (L - x) ^ 2 / (24 * D)) L = 0 := by
  have hder : HasDerivAt (fun x ↦ p * x ^ 2 * (L - x) ^ 2 / (24 * D)) _ L :=
    ((((hasDerivAt_id' _).fun_pow 2).const_mul p).fun_mul (((hasDerivAt_id' _).const_sub L).fun_pow 2)).div_const (24 * D)
  rw [hder.deriv]
  ring

/-- At the midpoint x = L/2, the deflection profile has the value p·L⁴/(384·D). -/
theorem midpoint_deflection_eq (L p D : ℝ) (hL : 0 < L) (hp : 0 < p) (hD : 0 < D) :
    p * (L / 2) ^ 2 * (L - L / 2) ^ 2 / (24 * D) = p * L ^ 4 / (384 * D) := by
  ring

end DeflectionOfAClampedCatalystStrip
